import Mathlib

/-!
# Two identities for a two-branch RC net and its pi load

A port feeds a trunk resistance r0 ending at a branch node with grounded capacitance c0. From there, resistances r1 and r2 lead to two sinks with grounded capacitances c1 and c2. The total capacitance is ct = c0 + c1 + c2. The first-order delays of the branch node and the sinks are t0 = r0·ct, t1 = t0 + r1·c1 and t2 = t0 + r2·c2.

A pi load models this net by a grounded near capacitance cn at the port and a resistance rp leading to a grounded far capacitance cf. Its admittance is Ypi = s·cn + s·cf/(1 + s·rp·cf), where s is the Laplace variable. Driven through a resistance rd, its port voltage is the source voltage divided by 1 + rd·Ypi.

The delay and admittance formulas are premises. All resistances, capacitances and s are taken real and positive.
-/

open Real

namespace TwoIdentitiesForATwoBranch

/-- For a pi load driven through the resistance rd, the factor 1 + rd·Ypi multiplied by 1 + s·rp·cf equals the quadratic 1 + (rp·cf + rd·(cn + cf))·s + rd·rp·cf·cn·s². -/
theorem driven_pi_load_denominator (s cn cf rp rd Ypi : ℝ) (hs : 0 < s) (hcn : 0 < cn) (hcf : 0 < cf) (hrp : 0 < rp)
    (hrd : 0 < rd) (eYpi : Ypi = s * cn + s * cf / (1 + s * rp * cf)) :
    (1 + rd * Ypi) * (1 + s * rp * cf) = 1 + (rp * cf + rd * (cn + cf)) * s + rd * rp * cf * cn * s ^ 2 := by
  subst eYpi
  field_simp
  ring

/-- In the two-branch net, the sum over the three nodes of capacitance times delay equals r0·ct² + r1·c1² + r2·c2², each resistance being multiplied by the square of the total capacitance behind it. -/
theorem capacitance_weighted_delay_sum (r0 r1 r2 c0 c1 c2 ct t0 t1 t2 : ℝ) (hr0 : 0 < r0) (hr1 : 0 < r1) (hr2 : 0 < r2)
    (hc0 : 0 < c0) (hc1 : 0 < c1) (hc2 : 0 < c2) (ect : ct = c0 + c1 + c2)
    (et0 : t0 = r0 * ct) (et1 : t1 = t0 + r1 * c1) (et2 : t2 = t0 + r2 * c2) :
    c0 * t0 + c1 * t1 + c2 * t2 = r0 * ct ^ 2 + r1 * c1 ^ 2 + r2 * c2 ^ 2 := by
  subst et2 et1 et0 ect
  ring

end TwoIdentitiesForATwoBranch
